import Mathlib

/-!
# Mode-coupling relaxation: constant memory kernel and expansion about the plateau

In mode-coupling theory, the normalized density correlator φ of Brownian hard spheres at one wave number is taken to obey θ φ′(t) + φ(t) + ∫₀ᵗ m(t − t′) φ′(t′) dt′ = 0 with φ(0) = 1. Here tv is the time t and th is the microscopic time θ. In the special case of a memory kernel m with constant value vm, the integral equals vm·(φ − 1), so the equation reads th·φ′ + φ = vm·(1 − φ), with φ′ = dφ/dtv.

After a Laplace transform multiplied by its variable s, the general equation becomes φ/(1 − φ) = sθ + m for the transformed φ and m. Near the plateau one writes φ = fs + (1 − fs)²·g, where fs is the plateau value at the glass transition and g is the rescaled deviation from it.
-/

open Real

namespace ModeCouplingRelaxationConstantMemoryKernel

/-- For positive tv, th and vm, the correlator φ = (vm + exp(−(1 + vm)·tv/th))/(1 + vm) satisfies th·dφ/dtv + φ = vm·(1 − φ), the equation of motion with constant memory kernel vm. -/
theorem exponential_relaxation_solves_constant_kernel_equation (tv th vm : ℝ) (htv : 0 < tv) (hth : 0 < th) (hvm : 0 < vm) :
    th * deriv (fun tv ↦ (vm + exp ((-(1 + vm)) * tv / th)) / (1 + vm)) tv + (vm + exp ((-(1 + vm)) * tv / th)) / (1 + vm) = vm * (1 - (vm + exp ((-(1 + vm)) * tv / th)) / (1 + vm)) := by
  have hder : HasDerivAt (fun tv ↦ (vm + exp ((-(1 + vm)) * tv / th)) / (1 + vm)) _ tv :=
    ((((hasDerivAt_id' _).const_mul (-(1 + vm))).div_const th).exp.const_add vm).div_const (1 + vm)
  rw [hder.deriv]
  field_simp
  ring

/-- For a positive plateau value fs ≠ 1 and φ = fs + (1 − fs)²·g, the derivative of φ/(1 − φ) with respect to g equals 1 at g = 0. -/
theorem correlator_ratio_has_unit_slope_at_plateau (fs : ℝ) (hfs : 0 < fs) (hne : 1 - fs - (1 - fs) ^ 2 * 0 ≠ 0) :
    deriv (fun g ↦ (fs + (1 - fs) ^ 2 * g) / (1 - fs - (1 - fs) ^ 2 * g)) 0 = 1 := by
  have hder : HasDerivAt (fun g ↦ (fs + (1 - fs) ^ 2 * g) / (1 - fs - (1 - fs) ^ 2 * g)) _ 0 :=
    (((hasDerivAt_id' _).const_mul ((1 - fs) ^ 2)).const_add fs).fun_div (((hasDerivAt_id' _).const_mul ((1 - fs) ^ 2)).const_sub (1 - fs)) (by positivity)
  rw [hder.deriv]
  grind

end ModeCouplingRelaxationConstantMemoryKernel
